import Mathlib

/-!
# Electrostatic response of an oxide under a metal gate with Thomas–Fermi screening

A semiconductor of relative permittivity s fills z < 0, an oxide of relative permittivity e (at the frequency considered) fills 0 < z < L, and a metal gate fills z > L. Fields are electrostatic and channel carriers do not screen. The gate has unit background permittivity and Thomas–Fermi screening length λ, so a potential φ of in-plane wavevector q decays in it as exp(−κ(z − L)), with κ² = q² + λ⁻². The screening parameter is d = q/κ; d = 0 is the perfect metal. Continuity of potential and displacement requires e ∂φ/∂z = −κφ on the oxide side of z = L.

A sheet charge σ at z = 0 produces there the potential σG/(ε_vac q), with ε_vac the vacuum permittivity. With T = tanh(qL), the response is taken as given:
G = (T + d·e)/(d·T·e² + (1 + d·s)·e + s·T).
-/

open Real

namespace ElectrostaticResponseOfAnOxideUnder

/-- For positive e, d, q and L, the oxide potential φ(z) = sinh(q(L − z)) + d·e·cosh(q(L − z)) satisfies e ∂φ/∂z = −(q/d)φ at the gate z = L, where q/d = κ. -/
theorem oxide_potential_satisfies_screened_gate_boundary_condition (e d q L : ℝ) (he : 0 < e) (hd : 0 < d) (hq : 0 < q) (hL : 0 < L) :
    e * deriv (fun z ↦ sinh (q * (L - z)) + d * e * cosh (q * (L - z))) L = (-(q / d)) * (sinh (q * (L - L)) + d * e * cosh (q * (L - L))) := by
  have hder : HasDerivAt (fun z ↦ sinh (q * (L - z)) + d * e * cosh (q * (L - z))) _ L :=
    (((hasDerivAt_id' _).const_sub L).const_mul q).sinh.fun_add ((((hasDerivAt_id' _).const_sub L).const_mul q).cosh.const_mul (d * e))
  rw [hder.deriv]
  simp only [Real.sinh_eq, Real.cosh_eq, Real.tanh_eq_sinh_div_cosh]
  field_simp
  ring

/-- For positive e, s and d, the response G at T = 1, which corresponds to a semi-infinite oxide, equals 1/(e + s), whatever the screening parameter d. -/
theorem semi_infinite_oxide_response_independent_of_gate_screening (e s d : ℝ) (he : 0 < e) (hs : 0 < s) (hd : 0 < d) :
    (1 + d * e) / (d * 1 * e ^ 2 + (1 + d * s) * e + s * 1) = 1 / (e + s) := by
  field_simp
  ring

/-- For positive e, s and T, the derivative of the response G with respect to the screening parameter d, at the perfect-metal value d = 0, is (1 − T²)e²/(e + s·T)². -/
theorem response_first_order_coefficient_in_screening_parameter (e s T : ℝ) (he : 0 < e) (hs : 0 < s) (hT : 0 < T)
    (hne : 0 * T * e ^ 2 + (1 + 0 * s) * e + s * T ≠ 0) :
    deriv (fun d ↦ (T + d * e) / (d * T * e ^ 2 + (1 + d * s) * e + s * T)) 0 = (1 - T ^ 2) * e ^ 2 / (e + s * T) ^ 2 := by
  have hder : HasDerivAt (fun d ↦ (T + d * e) / (d * T * e ^ 2 + (1 + d * s) * e + s * T)) _ 0 :=
    (((hasDerivAt_id' _).mul_const e).const_add T).fun_div (((((hasDerivAt_id' _).mul_const T).mul_const (e ^ 2)).fun_add ((((hasDerivAt_id' _).mul_const s).const_add 1).mul_const e)).add_const (s * T)) (by positivity)
  rw [hder.deriv]
  ring

end ElectrostaticResponseOfAnOxideUnder
